import Mathlib

/-!
# Viscosity of a dilute gas: velocity products of a colliding pair and dependence on diameter

A dilute gas of molecules with mass mm at temperature T flows with a weak shear. The molecules undergo classical, elastic binary collisions.

The velocities of two colliding molecules, taken relative to the flow and divided by √(2kT/mm), are W and W₁. They are written as W = (X − γ)/√2 and W₁ = (X + γ)/√2. Xx and Xy are the x and y components of X = (W + W₁)/√2, and gx and gy are those of γ = (W₁ − W)/√2.

For rigid spheres of diameter sg, the first Sonine approximation gives the viscosity 5/16 · √(π · mm · tt) / (π · sg²), where tt is the thermal energy kT, k being the Boltzmann constant.
-/

open Real

namespace ViscosityOfADiluteGasVelocity

/-- The products of the x and y velocity components of the two molecules, WxWy and W₁xW₁y, add up to Xx · Xy + gx · gy. -/
theorem sum_of_velocity_products_of_colliding_pair (Xx Xy gx gy : ℝ) :
    (Xx - gx) * (Xy - gy) / 2 + (Xx + gx) * (Xy + gy) / 2 = Xx * Xy + gx * gy := by
  ring

/-- For rigid spheres at fixed mass and temperature, the logarithmic derivative of the viscosity with respect to the diameter, d ln μ / d ln sg, is −2. -/
theorem log_derivative_of_viscosity_in_diameter (sg tt mm : ℝ) (hsg : 0 < sg) (htt : 0 < tt) (hmm : 0 < mm) :
    deriv (fun sg ↦ log (5 / 16 * √(π * mm * tt) / (π * sg ^ 2))) sg * sg = -2 := by
  have hder : HasDerivAt (fun sg ↦ log (5 / 16 * √(π * mm * tt) / (π * sg ^ 2))) _ sg :=
    ((hasDerivAt_const _ (5 / 16 * √(π * mm * tt))).fun_div (((hasDerivAt_id' _).fun_pow 2).const_mul π) (by positivity)).log (by positivity)
  rw [hder.deriv]
  field_simp
  ring

end ViscosityOfADiluteGasVelocity
